import Mathlib

/-!
# Residual seed height in a silicon charge with a non-uniformly mixed melt

A silicon charge of height Hs is partly melted from above. Heat flows steadily downward through the melt and the remaining solid seed of height zz, which meet at a flat front at rest. As is the solid's conductivity times the temperature difference across the solid. Bs is the effective conductivity of the well-mixed melt interior times the temperature difference across the melt. Mixing is weaker near the melt's lower and upper boundaries. Their extra thermal resistance equals that of an added thickness ls of well-mixed melt.

For a gradual build-up of mixing, u is the distance to the nearer melt boundary divided by the decay length of the profile. The local effective conductivity is modelled as the molecular conductivity times ms − (ms − 1)·exp(−u), where ms is the value of this factor far from the boundary.
-/

open Real

namespace ResidualSeedHeightInASilicon

/-- If the seed height is (Hs + ls)·As/(As + Bs), the heat flux through the solid equals the heat flux through the melt with added thickness ls. -/
theorem heat_fluxes_equal_at_corrected_seed_height (As Bs Hs ls zz : ℝ) (hAs : 0 < As) (hBs : 0 < Bs) (hHs : 0 < Hs) (hls : 0 < ls)
    (hne : Hs - zz + ls ≠ 0) (ezz : zz = (Hs + ls) * As / (As + Bs)) :
    As / zz = Bs / (Hs - zz + ls) := by
  subst ezz
  grind

/-- The derivative with respect to u of the logarithm of the local conductivity factor equals the ratio of the well-mixed conductivity to the local conductivity, minus one. -/
theorem deriv_log_conductivity_factor_eq_excess_resistance (u ms : ℝ) (hu : 0 < u) (hms : 0 < ms) (hne : ms - (ms - 1) * exp (-u) ≠ 0) :
    deriv (fun u ↦ log (ms - (ms - 1) * exp (-u))) u = ms / (ms - (ms - 1) * exp (-u)) - 1 := by
  have hder : HasDerivAt (fun u ↦ log (ms - (ms - 1) * exp (-u))) _ u :=
    (((hasDerivAt_id' _).fun_neg.exp.const_mul (ms - 1)).const_sub ms).log hne
  rw [hder.deriv]
  field_simp
  ring

end ResidualSeedHeightInASilicon
